import Mathlib

/-!
# Low-voltage dc current of a nearly ballistic superconducting atomic contact

A gold contact between aluminium banks is modelled as one short, spin-degenerate channel between BCS superconductors at zero temperature. D is the induced gap, r the reflection probability (transmission 1 − r), u the dc voltage, ph the phase difference, q the elementary charge and hb the reduced Planck constant; r ≪ 1 and q·u ≪ D are assumed. The current flows through two Andreev levels ±D√(1 − (1 − r)sin²(ph/2)), a filled level contributing 2q/hb times the ph-derivative of its energy. Jl is this contribution for the state of energy −D cos(ph/2) at r = 0. The levels equilibrate only at the gap edges. At ph = π a Landau-Zener jump occurs with probability exp(−x), where x = πrD/(q·u). The resulting dc current, which the theorems take as given, is Js = (4qD/(2π·hb))·exp(−x).
-/

open Real

namespace LowVoltageDcCurrentOfA

/-- At phase difference π, the two Andreev levels are separated by 2D√r. -/
theorem andreev_splitting_at_phase_pi (D r : ℝ) (hD : 0 < D) (hr : 0 < r) :
    2 * (D * √(1 - (1 - r) * (sin (π / 2)) ^ 2)) = 2 * D * √r := by
  simp
  ring

/-- Without reflection, the filled state of energy −D cos(ph/2) carries the current Jl = (qD/hb) sin(ph/2). -/
theorem ballistic_level_current (ph D hb q Jl : ℝ) (hph : 0 < ph) (hD : 0 < D) (hhb : 0 < hb) (hq : 0 < q)
    (eJl : Jl = 2 * q / hb * deriv (fun ph ↦ (-D) * cos (ph / 2)) ph) :
    Jl = q * D / hb * sin (ph / 2) := by
  subst eJl
  have hder : HasDerivAt (fun ph ↦ (-D) * cos (ph / 2)) _ ph :=
    ((hasDerivAt_id' _).div_const 2).cos.const_mul (-D)
  rw [hder.deriv]
  ring

/-- At fixed gap and reflection, the logarithmic derivative of the dc current with respect to the voltage, (u/Js)·∂Js/∂u, equals x = πrD/(q·u). -/
theorem dc_current_log_derivative_in_voltage (D u hb q r Js : ℝ) (hD : 0 < D) (hu : 0 < u) (hhb : 0 < hb) (hq : 0 < q) (hr : 0 < r)
    (eJs : Js = 4 * q * D / (2 * π * hb) * exp ((-π) * r * D / (q * u))) :
    u * deriv (fun u ↦ 4 * q * D / (2 * π * hb) * exp ((-π) * r * D / (q * u))) u / Js = π * r * D / (q * u) := by
  subst eJs
  have hder : HasDerivAt (fun u ↦ 4 * q * D / (2 * π * hb) * exp ((-π) * r * D / (q * u))) _ u :=
    ((hasDerivAt_const _ ((-π) * r * D)).fun_div ((hasDerivAt_id' _).const_mul q) (by positivity)).exp.const_mul (4 * q * D / (2 * π * hb))
  rw [hder.deriv]
  field_simp
  ring

/-- At fixed gap and voltage, the logarithmic derivative of the dc current with respect to the reflection probability, (r/Js)·∂Js/∂r, equals −x = −πrD/(q·u). -/
theorem dc_current_log_derivative_in_reflection (D u hb q r Js : ℝ) (hD : 0 < D) (hu : 0 < u) (hhb : 0 < hb) (hq : 0 < q) (hr : 0 < r)
    (eJs : Js = 4 * q * D / (2 * π * hb) * exp ((-π) * r * D / (q * u))) :
    r * deriv (fun r ↦ 4 * q * D / (2 * π * hb) * exp ((-π) * r * D / (q * u))) r / Js = (-π) * r * D / (q * u) := by
  subst eJs
  have hder : HasDerivAt (fun r ↦ 4 * q * D / (2 * π * hb) * exp ((-π) * r * D / (q * u))) _ r :=
    ((((hasDerivAt_id' _).const_mul (-π)).mul_const D).div_const (q * u)).exp.const_mul (4 * q * D / (2 * π * hb))
  rw [hder.deriv]
  field_simp

/-- At fixed voltage and reflection, the logarithmic derivative of the dc current with respect to the gap, (D/Js)·∂Js/∂D, equals 1 − x = 1 − πrD/(q·u). -/
theorem dc_current_log_derivative_in_gap (D u hb q r Js : ℝ) (hD : 0 < D) (hu : 0 < u) (hhb : 0 < hb) (hq : 0 < q) (hr : 0 < r)
    (eJs : Js = 4 * q * D / (2 * π * hb) * exp ((-π) * r * D / (q * u))) :
    D * deriv (fun D ↦ 4 * q * D / (2 * π * hb) * exp ((-π) * r * D / (q * u))) D / Js = 1 - π * r * D / (q * u) := by
  subst eJs
  have hder : HasDerivAt (fun D ↦ 4 * q * D / (2 * π * hb) * exp ((-π) * r * D / (q * u))) _ D :=
    (((hasDerivAt_id' _).const_mul (4 * q)).div_const (2 * π * hb)).fun_mul (((hasDerivAt_id' _).const_mul ((-π) * r)).div_const (q * u)).exp
  rw [hder.deriv]
  field_simp
  ring

end LowVoltageDcCurrentOfA
